import Mathlib

/-!
# Void width in a conformally filled re-entrant trench with sharp or rounded lips

A symmetric trench widens downward, its walls at angle a from the vertical. The wall planes are w apart at the top surface; z is depth below that surface. A conformal film of thickness t leaves the horizontal gap w + 2z·tan a − 2t/cos a between the straight coated walls. Once the mouth seals, nothing more is deposited inside, so this gap at closure is the void's width there.

Write K = 1/cos a + tan a. Sharp lips close at t = w/2. Lips rounded to radius r close at t = w/2 + (K − 1)r, with the void's tip at depth r. For these, rho = w/2 + Kr is the radius of the film's arcs at closure, zz = z − r is depth below the tip, and wn = w + 2(K − 1)r is the bare trench's narrowest opening. The theorems take these expressions as given and substitute them into the gap.
-/

open Real

namespace VoidWidthInAConformallyFilled

/-- At the sharp-lip closure thickness w/2, the gap between the straight coated walls at depth z equals 2z·tan a − w(1/cos a − 1). -/
theorem void_width_sharp_lip (a w z : ℝ) (ha : 0 < a) (hw : 0 < w) (hz : 0 < z) (hne : cos a ≠ 0) :
    w + 2 * z * tan a - 2 * (w / 2) / cos a = 2 * z * tan a - w * (1 / cos a - 1) := by
  ring

/-- At the rounded-lip closure thickness w/2 + (K − 1)r, the gap between the straight coated walls equals the sharp-lip expression minus 2r(K − 1)/cos a, a correction independent of depth. -/
theorem void_width_rounded_lip (a w r z : ℝ) (ha : 0 < a) (hw : 0 < w) (hr : 0 < r) (hz : 0 < z) (hne : cos a ≠ 0) :
    w + 2 * z * tan a - 2 * (w / 2 + (1 / cos a + tan a - 1) * r) / cos a = 2 * z * tan a - w * (1 / cos a - 1) - 2 * r * (1 / cos a + tan a - 1) / cos a := by
  ring

/-- With mouth width 2·rho − 2Kr, depth zz + r and film thickness rho − r, the gap between the straight coated walls equals 2·zz·tan a − 2·rho·(1/cos a − 1). This is the sharp-lip expression with 2·rho in place of w and zz in place of z. -/
theorem void_width_from_tip_has_sharp_lip_form (a r rho zz : ℝ) (ha : 0 < a) (hr : 0 < r) (hrho : 0 < rho) (hzz : 0 < zz)
    (hne : cos a ≠ 0) :
    2 * rho - 2 * (1 / cos a + tan a) * r + 2 * (zz + r) * tan a - 2 * (rho - r) / cos a = 2 * zz * tan a - 2 * rho * (1 / cos a - 1) := by
  ring

/-- With mouth width wn − 2(K − 1)r and closure thickness wn/2, the gap between the straight coated walls equals the sharp-lip expression with wn in place of w, minus 2r(K − 1). -/
theorem void_width_in_terms_of_narrowest_opening (a r z wn : ℝ) (ha : 0 < a) (hr : 0 < r) (hz : 0 < z) (hwn : 0 < wn) (hne : cos a ≠ 0) :
    wn - 2 * (1 / cos a + tan a - 1) * r + 2 * z * tan a - 2 * (wn / 2) / cos a = 2 * z * tan a - wn * (1 / cos a - 1) - 2 * r * (1 / cos a + tan a - 1) := by
  ring

end VoidWidthInAConformallyFilled
